import Mathlib

/-!
# Thermionic transport across grain boundaries in polysilicon

In a model of an n-type polysilicon film, nondegenerate electrons cross plane grain boundaries by ballistic passage over a barrier, without tunnelling. B is the barrier height, measured from the band edge in the grain interior and independent of temperature. w is the thermal energy kT, and be is its inverse, 1/(kT). U is the elementary charge times the voltage across one boundary; this voltage lowers the barrier by U/2 from one side and raises it by U/2 from the other. The net current is taken as proportional, at fixed temperature, to the difference of the two Boltzmann factors. The low-voltage mobility is taken as √be · exp(−B · be), up to a constant factor that does not depend on temperature.
-/

open Real

namespace ThermionicTransportAcrossGrainBoundariesIn

/-- The difference of the Boltzmann factors for crossing the barrier in the two directions has, at zero voltage, the derivative exp(−B/w)/w with respect to U. -/
theorem deriv_boltzmann_difference_at_zero_voltage (w B : ℝ) (hw : 0 < w) (hB : 0 < B) :
    deriv (fun U ↦ exp ((U / 2 - B) / w) - exp (((-U) / 2 - B) / w)) 0 = exp ((-B) / w) / w := by
  have hder : HasDerivAt (fun U ↦ exp ((U / 2 - B) / w) - exp (((-U) / 2 - B) / w)) _ 0 :=
    ((((hasDerivAt_id' _).div_const 2).sub_const B).div_const w).exp.fun_sub ((((hasDerivAt_id' _).fun_neg.div_const 2).sub_const B).div_const w).exp
  rw [hder.deriv]
  ring

/-- The negative slope of the logarithm of the mobility against inverse thermal energy equals the barrier height minus half the thermal energy. -/
theorem neg_log_mobility_slope_eq_barrier_sub_half_thermal_energy (B be : ℝ) (hB : 0 < B) (hbe : 0 < be) :
    -deriv (fun be ↦ log (√be * exp ((-B) * be))) be = B - 1 / (2 * be) := by
  have hder : HasDerivAt (fun be ↦ log (√be * exp ((-B) * be))) _ be :=
    (((hasDerivAt_id' _).sqrt (by positivity)).fun_mul ((hasDerivAt_id' _).const_mul (-B)).exp).log (by positivity)
  rw [hder.deriv]
  field_simp
  rw [Real.sq_sqrt (by positivity)]
  ring

end ThermionicTransportAcrossGrainBoundariesIn
